import Mathlib

/-!
# The gauge phase of an atom in a shaken vertical lattice

An atom of mass M moves under gravity g in one band of a vertical lattice of period a, shaken with displacement s₀ cos(ωt − φ). In the lattice frame, site l has energy lΔ(t), where Δ(t) = ħω_B − Kħω cos(ωt − φ) is the tilt per site. The gauge transformation ψ_l = exp(−ilθ(t)) c_l of the site amplitudes, with phase θ(t) = ω_B t − K sin(ωt − φ), removes this tilt. The theorems concern θ(t).

Here ts is the time t, hb the reduced Planck constant ħ, ws the drive's angular frequency ω, and phs its phase φ. Ks is the dimensionless drive strength K = Mωs₀a/ħ, wBs the Bloch angular frequency ω_B = Mga/ħ, and Dels the tilt Δ(t), an energy. All these variables except Dels are assumed positive.
-/

open Real

namespace TheGaugePhaseOfAnAtom

/-- The time derivative of the gauge phase θ(t) = ω_B t − K sin(ωt − φ), multiplied by ħ, equals the tilt per site Δ(t) = ħω_B − Kħω cos(ωt − φ). -/
theorem hbar_mul_deriv_gauge_phase_eq_tilt (ts hb ws phs Ks wBs Dels : ℝ) (hts : 0 < ts) (hhb : 0 < hb) (hws : 0 < ws)
    (hphs : 0 < phs) (hKs : 0 < Ks) (hwBs : 0 < wBs)
    (eDels : Dels = hb * wBs - Ks * hb * ws * cos (ws * ts - phs)) :
    hb * deriv (fun ts ↦ wBs * ts - Ks * sin (ws * ts - phs)) ts = Dels := by
  subst eDels
  have hder : HasDerivAt (fun ts ↦ wBs * ts - Ks * sin (ws * ts - phs)) _ ts :=
    ((hasDerivAt_id' _).const_mul wBs).fun_sub ((((hasDerivAt_id' _).const_mul ws).sub_const phs).sin.const_mul Ks)
  rw [hder.deriv]
  ring

/-- At t = 0 the gauge phase has the value θ(0) = K sin φ. -/
theorem gauge_phase_at_time_zero (ws phs Ks wBs : ℝ) (hws : 0 < ws) (hphs : 0 < phs) (hKs : 0 < Ks) (hwBs : 0 < wBs) :
    wBs * 0 - Ks * sin (ws * 0 - phs) = Ks * sin phs := by
  norm_num

end TheGaugePhaseOfAnAtom
